import Mathlib

/-!
# Sequential tunnelling between a lead and the island of a normal-state single-electron transistor

Electrons tunnel one at a time between a metallic lead and the island of a single-electron transistor. The island has two charge states, and densities of states and tunnelling matrix elements are constant. At equilibrium the temperature is T.

x is the electron energy in the lead, measured from the equilibrium electrochemical potential, and d > 0 the electrostatic energy for adding an electron to the island, both divided by k_B·T. On the island the electron has energy x − d relative to the Fermi level. ker is the equilibrium lead occupation at x times the island vacancy at x − d. p0 is the equilibrium probability of the state without the added electron.

The lead is disturbed to temperature T(1 + t) and electrochemical potential m·t·k_B·T, while the island's temperature and charge-state probabilities stay fixed. dj is the derivative with respect to t, at t = 0, of the net electron flux into the island per unit energy, times e² and the junction resistance.
-/

open Real

namespace SequentialTunnellingBetweenALeadAnd

/-- At equilibrium, the product of island occupation and lead vacancy for tunnelling out of the island is exp(d) times the product of lead occupation and island vacancy for tunnelling in at the same energy. -/
theorem island_to_lead_weight_eq_exp_mul_lead_to_island_weight (x d ker : ℝ) (hd : 0 < d) (eker : ker = 1 / ((exp x + 1) * (1 + exp (d - x)))) :
    1 / (exp (x - d) + 1) * (1 - 1 / (exp x + 1)) = exp d * ker := by
  subst eker
  simp only [Real.exp_add, Real.exp_sub, Real.exp_neg]
  field_simp
  ring

/-- To first order in the lead's disturbance, the net electron flux into the island at energy x changes in proportion to p0 · ker · (m + x). -/
theorem deriv_net_flux_lead_disturbance (x m d dj ker p0 : ℝ) (hd : 0 < d)
    (edj : dj = deriv (fun t ↦ 1 / (1 + exp (-d)) * (1 / (exp ((x - m * t) / (1 + t)) + 1)) * (1 - 1 / (exp (x - d) + 1)) - exp (-d) / (1 + exp (-d)) * (1 - 1 / (exp ((x - m * t) / (1 + t)) + 1)) * (1 / (exp (x - d) + 1))) 0)
    (eker : ker = 1 / ((exp x + 1) * (1 + exp (d - x)))) (ep0 : p0 = 1 / (1 + exp (-d))) :
    dj = p0 * ker * (m + x) := by
  subst ep0 eker edj
  have hder : HasDerivAt (fun t ↦ 1 / (1 + exp (-d)) * (1 / (exp ((x - m * t) / (1 + t)) + 1)) * (1 - 1 / (exp (x - d) + 1)) - exp (-d) / (1 + exp (-d)) * (1 - 1 / (exp ((x - m * t) / (1 + t)) + 1)) * (1 / (exp (x - d) + 1))) _ 0 :=
    ((((hasDerivAt_const _ 1).fun_div (((((hasDerivAt_id' _).const_mul m).const_sub x).fun_div ((hasDerivAt_id' _).const_add 1) (by positivity)).exp.add_const 1) (by positivity)).const_mul (1 / (1 + exp (-d)))).mul_const (1 - 1 / (exp (x - d) + 1))).fun_sub (((((hasDerivAt_const _ 1).fun_div (((((hasDerivAt_id' _).const_mul m).const_sub x).fun_div ((hasDerivAt_id' _).const_add 1) (by positivity)).exp.add_const 1) (by positivity)).const_sub 1).const_mul (exp (-d) / (1 + exp (-d)))).mul_const (1 / (exp (x - d) + 1)))
  rw [hder.deriv]
  simp only [Real.exp_add, Real.exp_sub, Real.exp_neg]
  field_simp
  ring

/-- The product of lead occupation and island vacancy equals the difference between the Fermi functions at x − d and at x, divided by exp(d) − 1. -/
theorem tunnelling_weight_eq_fermi_difference (x d ker : ℝ) (hd : 0 < d) (hne : exp d - 1 ≠ 0)
    (eker : ker = 1 / ((exp x + 1) * (1 + exp (d - x)))) :
    ker = (1 / (exp (x - d) + 1) - 1 / (exp x + 1)) / (exp d - 1) := by
  subst eker
  simp only [Real.exp_add, Real.exp_sub, Real.exp_neg]
  field_simp
  ring

end SequentialTunnellingBetweenALeadAnd
